import Mathlib

/-!
# Contracting the two-particle density matrix of a ring with fluctuating electron number

A four-site ring of non-interacting electrons in a grand canonical state holds four electrons on average. Its one- and two-particle density matrices γ and Γ₂ obey γ = (2 Tr₂Γ₂ − D)/3, where Tr₂ contracts the second index pair and D = (1/β) ∂γ/∂μ, with inverse thermal energy β and chemical potential μ. For a spin orbital of energy ε and Fermi occupation f, the diagonal element of 2 Tr₂Γ₂ is f(4 − f).

In the derivative theorem, x = βμ, y = βε and fer = f. In the corrected contraction, x is f itself.

At zero temperature the two lowest spin orbitals are filled, and nz counts the electrons in the four zero-energy spin orbitals. At fixed nz, one given zero-energy orbital is occupied with probability nz/4, and two given ones with probability nz(nz − 1)/12.
-/

open Real

namespace ContractingTheTwoParticleDensityMatrix

/-- The derivative of the Fermi occupation fer = 1/(exp(y − x) + 1) with respect to x = βμ, at fixed y = βε, equals fer(1 − fer). -/
theorem fermi_occupation_deriv_eq_occupation_mul_vacancy (x y fer : ℝ) (efer : fer = 1 / (exp (y - x) + 1)) :
    deriv (fun x ↦ 1 / (exp (y - x) + 1)) x = fer * (1 - fer) := by
  subst efer
  have hder : HasDerivAt (fun x ↦ 1 / (exp (y - x) + 1)) _ x :=
    (hasDerivAt_const _ 1).fun_div (((hasDerivAt_id' _).const_sub y).exp.add_const 1) (by positivity)
  rw [hder.deriv]
  field_simp
  ring

/-- For an orbital with occupation x, subtracting the fluctuation term x(1 − x) from the doubled contraction x(4 − x) and dividing by 3 gives back x. -/
theorem corrected_contraction_returns_occupation (x : ℝ) :
    (x * (4 - x) - x * (1 - x)) / 3 = x := by
  ring

/-- For a zero-energy orbital at fixed nz, the contraction is half the sum of its joint occupation probabilities with the two filled orbitals, nz/4 each, and with the three other zero-energy orbitals, nz(nz − 1)/12 each. This expression equals nz(nz + 1)/8. -/
theorem zero_energy_contraction_at_fixed_electron_number (nz : ℝ) :
    (2 * nz / 4 + 3 * nz * (nz - 1) / 12) / 2 = nz * (nz + 1) / 8 := by
  ring

end ContractingTheTwoParticleDensityMatrix
